import Mathlib

/-!
# Failure temperature of a diffusion barrier in a linear heating ramp: steps for the Arrhenius integral

Metal diffuses by Fick's law through a homogeneous barrier with diffusivity D = D₀·exp(−E/(kT)), while the temperature rises at a constant rate. The barrier fails when the concentration at its back face reaches a fixed fraction of the constant concentration at its front. The failure temperature is then determined by the integral of exp(−E/(kT)) over the temperatures of the ramp. Linearising the exponent about the upper limit T suggests approximating this integral by Φ(T) = w·exp(−E/(kT)), with the temperature interval w = kT²/E.

In the theorems, Tv is the absolute temperature T, Ev the activation energy per atom E, and kv Boltzmann's constant k, all positive. The symbol frac is the ratio s/T, where s is a temperature drop below T, so that frac * Tv is s and Tv - frac * Tv is the lower temperature T − s.
-/

open Real

namespace FailureTemperatureOfADiffusionBarrier

/-- For a temperature drop s = frac·T with frac > 0 and frac ≠ 1, the reduced activation energies at T − s and at T differ by E/(k(T − s)) − E/(kT) = (s/w)/(1 − s/T), where w = kT²/E. -/
theorem arrhenius_exponent_difference (Tv Ev kv frac : ℝ) (hTv : 0 < Tv) (hEv : 0 < Ev) (hkv : 0 < kv) (hfrac : 0 < frac)
    (hne : kv * (Tv - frac * Tv) ≠ 0) (hne1 : 1 - frac ≠ 0) :
    Ev / (kv * (Tv - frac * Tv)) - Ev / (kv * Tv) = frac * Tv / (kv * Tv ^ 2 / Ev) / (1 - frac) := by
  field_simp
  ring

/-- The derivative of Φ(T) = (kT²/E)·exp(−E/(kT)) with respect to the temperature T is (1 + 2kT/E)·exp(−E/(kT)). -/
theorem deriv_arrhenius_integral_approximation (Tv Ev kv : ℝ) (hTv : 0 < Tv) (hEv : 0 < Ev) (hkv : 0 < kv) :
    deriv (fun Tv ↦ kv * Tv ^ 2 / Ev * exp ((-Ev) / (kv * Tv))) Tv = (1 + 2 * kv * Tv / Ev) * exp ((-Ev) / (kv * Tv)) := by
  have hder : HasDerivAt (fun Tv ↦ kv * Tv ^ 2 / Ev * exp ((-Ev) / (kv * Tv))) _ Tv :=
    ((((hasDerivAt_id' _).fun_pow 2).const_mul kv).div_const Ev).fun_mul ((hasDerivAt_const _ (-Ev)).fun_div ((hasDerivAt_id' _).const_mul kv) (by positivity)).exp
  rw [hder.deriv]
  field_simp
  ring

end FailureTemperatureOfADiffusionBarrier
